# The Baskes parameter of an off-axis screener between two atoms fixes its screening ellipse

The screening parameter C is defined here by a formula in two squared distances, not as the solution of an ellipse equation. That the formula describes an ellipse is then something to prove. Lengths are measured in units of the distance between the two bonded atoms, which sit at (−1/2, 0) and (1/2, 0). A third atom, the screener, sits at (x, y), and its squared distances to them are

X = (x + 1/2)² + y²,  Y = (x − 1/2)² + y².

The parameter is

C = (2(X + Y) − (X − Y)² − 1) / (1 − (X − Y)²).

If |x| < 1/2 and y ≠ 0, then C is positive, and it is the only positive number for which the screener satisfies

x² + y²/C = 1/4.

This ellipse passes through both atoms and has semi-axes 1/2 along the bond and √C/2 across it. In the modified embedded-atom method, C decides how strongly such a third atom screens the interaction of the other two: completely below a lower threshold, not at all above an upper one, and partly in between. The result covers the geometry of a single screener, not the screening function built on C or the resulting forces.

## From distances to the ellipse

Subtracting and adding the squared distances gives

X − Y = 2x,  X + Y = 2x² + 2y² + 1/2.

The numerator of C is therefore 4x² + 4y² + 1 − 4x² − 1 = 4y², and the denominator is 1 − 4x² = 4(1/4 − x²). Whenever x² ≠ 1/4,

C (1/4 − x²) = y².

For |x| < 1/2 the factor 1/4 − x² is positive, and y ≠ 0 makes y² positive, so C > 0. Dividing by C gives y²/C = 1/4 − x², which is the ellipse equation. If another C′ > 0 satisfies that equation, then C′(1/4 − x²) = y² = C(1/4 − x²), and cancelling the positive factor gives C′ = C.

Take the screener at (1/4, 3/4). Then X = 9/8 and Y = 5/8, so X + Y = 7/4 and X − Y = 1/2. The formula gives

C = (7/2 − 1/4 − 1) / (1 − 1/4) = (9/4) / (3/4) = 3,

and indeed 1/16 + (9/16)/3 = 1/4.

As y → 0 at fixed |x| < 1/2, C tends to 0 and the ellipse flattens onto the bond. At y = 0 no positive parameter works, since the equation would require x² = 1/4.

## The formula and the planar coordinates

```lean
import Mathlib

namespace BaskesScreening

noncomputable section
```

The function `screeningC` takes any two real numbers; their meaning as reduced squared distances comes from what is substituted.

```lean
/-- The Baskes screening parameter as a function of the two squared distances from the
screener to the bonded atoms, in units of the squared bond length. -/
def screeningC (X Y : ℝ) : ℝ :=
  (2 * (X + Y) - (X - Y) ^ 2 - 1) / (1 - (X - Y) ^ 2)
```

The next two definitions supply X and Y for a screener in the plane.

```lean
/-- Squared distance from the screener at `(x, y)` to the atom at `(-1/2, 0)`. -/
def leftSq (x y : ℝ) : ℝ := (x + 1 / 2) ^ 2 + y ^ 2

/-- Squared distance from the screener at `(x, y)` to the atom at `(1/2, 0)`. -/
def rightSq (x y : ℝ) : ℝ := (x - 1 / 2) ^ 2 + y ^ 2
```

The ellipse is a proposition about C, x and y. It does not itself require C > 0, so the theorems state that condition where they need it.

```lean
/-- The point `(x, y)` satisfies the equation of the screening ellipse with parameter `C`. -/
def OnScreeningEllipse (C x y : ℝ) : Prop := x ^ 2 + y ^ 2 / C = 1 / 4
```

## The identity C(1/4 − x²) = y²

The facts `hN` and `hD` are the simplified numerator and denominator found above. The hypothesis x² ≠ 1/4 keeps the denominator nonzero, which allows the fraction to be cleared.

```lean
/-- In Cartesian coordinates the screening parameter obeys `C (1/4 - x²) = y²`, as long as `x` is
neither `1/2` nor `-1/2`. -/
theorem screeningC_mul (x y : ℝ) (hx : x ^ 2 ≠ 1 / 4) :
    screeningC (leftSq x y) (rightSq x y) * (1 / 4 - x ^ 2) = y ^ 2 := by
  have hs : 1 / 4 - x ^ 2 ≠ 0 := sub_ne_zero.mpr hx.symm
  have hN : 2 * (leftSq x y + rightSq x y) - (leftSq x y - rightSq x y) ^ 2 - 1
      = 4 * y ^ 2 := by
    unfold leftSq rightSq; ring
  have hD : 1 - (leftSq x y - rightSq x y) ^ 2 = 4 * (1 / 4 - x ^ 2) := by
    unfold leftSq rightSq; ring
  unfold screeningC
  rw [hN, hD, div_mul_eq_mul_div, div_eq_iff (mul_ne_zero (by norm_num) hs)]
  ring
```

## Positivity, incidence and uniqueness

The three parts of the conclusion are positivity, the ellipse equation and uniqueness among positive parameters. The proof first obtains 1/4 − x² > 0 from the two bounds on x. If C were not positive, the identity would make y² nonpositive, a contradiction. The second part divides by C, and the third uses `mul_right_cancel₀` to cancel the common factor.

```lean
/-- For a screener between the two atoms and off the bond line, the screening parameter is
positive, and it is the only positive parameter whose ellipse passes through the screener. -/
theorem screening_ellipse (x y : ℝ) (hx : |x| < 1 / 2) (hy : y ≠ 0) :
    0 < screeningC (leftSq x y) (rightSq x y) ∧
    OnScreeningEllipse (screeningC (leftSq x y) (rightSq x y)) x y ∧
    ∀ C : ℝ, 0 < C → OnScreeningEllipse C x y →
      C = screeningC (leftSq x y) (rightSq x y) := by
  obtain ⟨h1, h2⟩ := abs_lt.mp hx
  have hs : 0 < 1 / 4 - x ^ 2 := by nlinarith
  have hC := screeningC_mul x y (by linarith : x ^ 2 < 1 / 4).ne
  have hy2 : 0 < y ^ 2 := by positivity
  have hpos : 0 < screeningC (leftSq x y) (rightSq x y) := by
    by_contra h
    have h' := not_lt.mp h
    nlinarith [mul_nonneg (neg_nonneg.mpr h') hs.le]
  refine ⟨hpos, ?_, ?_⟩
  · have h : y ^ 2 / screeningC (leftSq x y) (rightSq x y) = 1 / 4 - x ^ 2 := by
      rw [div_eq_iff hpos.ne']
      linarith
    unfold OnScreeningEllipse
    linarith
  · intro C hC' h
    unfold OnScreeningEllipse at h
    have h3 : y ^ 2 / C = 1 / 4 - x ^ 2 := by linarith
    rw [div_eq_iff hC'.ne'] at h3
    -- both parameters have the same product with the positive number 1/4 - x²
    apply mul_right_cancel₀ hs.ne'
    linarith
```

## Screeners beyond the bond ends

For |x| > 1/2 and y ≠ 0 the factor 1/4 − x² is negative and y² is positive, so the same identity forces C < 0. No positive parameter can help, because x² already exceeds 1/4 and y²/C would add a positive amount. A program that only asks whether C is below a positive lower threshold would count such an atom as screening; requiring 1 − (X − Y)² > 0 as well excludes it.

```lean
/-- For a screener beyond the ends of the bond and off its line, the screening parameter is
negative and no ellipse with positive parameter passes through the screener. -/
theorem beyond_bond_ends (x y : ℝ) (hx : 1 / 2 < |x|) (hy : y ≠ 0) :
    screeningC (leftSq x y) (rightSq x y) < 0 ∧
    ∀ C : ℝ, 0 < C → ¬ OnScreeningEllipse C x y := by
  have hs : 1 / 4 < x ^ 2 := by
    rw [← sq_abs]
    nlinarith
  have hC := screeningC_mul x y hs.ne'
  have hy2 : 0 < y ^ 2 := by positivity
  constructor
  · by_contra h
    have h' := not_lt.mp h
    nlinarith [mul_nonneg h' (sub_pos.mpr hs).le]
  · intro C hC' h
    unfold OnScreeningEllipse at h
    have h3 : 0 < y ^ 2 / C := div_pos hy2 hC'
    linarith
```

## Thresholds as ellipses

For a positive threshold Cm and |x| < 1/2, the inequality Cm < C is equivalent to Cm(1/4 − x²) < y², and hence to

1/4 < x² + y²/Cm.

Comparing C with a threshold is thus a test of whether the screener lies outside a fixed ellipse. The two directions of the proof multiply by the positive factor 1/4 − x² and cancel it again. Here y = 0 is allowed.

```lean
/-- For a screener between the atoms, the screening parameter exceeds a positive threshold
exactly when the screener lies outside the ellipse of that threshold. -/
theorem threshold_iff_outside (x y Cm : ℝ) (hx : |x| < 1 / 2) (hm : 0 < Cm) :
    Cm < screeningC (leftSq x y) (rightSq x y) ↔ 1 / 4 < x ^ 2 + y ^ 2 / Cm := by
  obtain ⟨h1, h2⟩ := abs_lt.mp hx
  have hs : 0 < 1 / 4 - x ^ 2 := by nlinarith
  have hC := screeningC_mul x y (by linarith : x ^ 2 < 1 / 4).ne
  constructor
  · intro h
    have h3 : 1 / 4 - x ^ 2 < y ^ 2 / Cm := by
      rw [lt_div_iff₀ hm]
      linarith [mul_lt_mul_of_pos_right h hs]
    linarith
  · intro h
    have h3 : 1 / 4 - x ^ 2 < y ^ 2 / Cm := by linarith
    rw [lt_div_iff₀ hm] at h3
    exact lt_of_mul_lt_mul_right (by linarith) hs.le
```

## The circle C = 1

When (X − Y)² ≠ 1, C = 1 means that numerator and denominator agree, which reduces to X + Y = 1. For actual distances this is Pythagoras' relation with the bond as hypotenuse: the screener lies on the circle that has the bond as diameter.

```lean
/-- The screening parameter equals one exactly when the two reduced squared distances add up
to one, provided their difference is not plus or minus one. -/
theorem screeningC_eq_one_iff (X Y : ℝ) (h : (X - Y) ^ 2 ≠ 1) :
    screeningC X Y = 1 ↔ X + Y = 1 := by
  unfold screeningC
  rw [div_eq_one_iff_eq (sub_ne_zero.mpr h.symm)]
  constructor <;> intro h' <;> linarith
```

## Three atoms in space

Let i and k be the positions of distinct bonded atoms and j that of the screener, in a real inner product space E. Put

t = ⟨j − i, k − i⟩ / ‖k − i‖²,  p = (j − i) − t(k − i).

The vector p is perpendicular to the bond. Since j − k = (t − 1)(k − i) + p, Pythagoras gives

‖j − i‖² = t²‖k − i‖² + ‖p‖²,
‖j − k‖² = (t − 1)²‖k − i‖² + ‖p‖².

Dividing by ‖k − i‖² recovers the planar X and Y, with x = t − 1/2 and y = ‖p‖/‖k − i‖. In Lean, t is `foot`, x is `axial` and y is `radial`.

```lean
variable {E : Type*} [NormedAddCommGroup E] [InnerProductSpace ℝ E]

/-- Fraction of the way from atom `i` to atom `k` at which the screener `j` projects
onto the bond line. -/
def foot (i k j : E) : ℝ := inner ℝ (j - i) (k - i) / ‖k - i‖ ^ 2

/-- Coordinate of the screener along the bond, from the bond midpoint, in bond lengths. -/
def axial (i k j : E) : ℝ := foot i k j - 1 / 2

/-- Distance of the screener from the bond line, in bond lengths. -/
def radial (i k j : E) : ℝ := ‖(j - i) - foot i k j • (k - i)‖ / ‖k - i‖
```

The proof of the reduction expands two squared norms: `hu` handles j − k and `hp` handles p. The step `hr` is Pythagoras solved for the squared radial coordinate.

```lean
/-- In any dimension, the reduced squared distances from the screener to two distinct atoms
are the planar ones evaluated at its axial and radial coordinates. -/
theorem reduced_distances (i k j : E) (h : i ≠ k) :
    ‖j - i‖ ^ 2 / ‖k - i‖ ^ 2 = leftSq (axial i k j) (radial i k j) ∧
    ‖j - k‖ ^ 2 / ‖k - i‖ ^ 2 = rightSq (axial i k j) (radial i k j) := by
  have hn : ‖k - i‖ ≠ 0 := norm_ne_zero_iff.mpr (sub_ne_zero.mpr h.symm)
  have hI : inner ℝ (j - i) (k - i) = foot i k j * ‖k - i‖ ^ 2 := by
    unfold foot
    rw [div_mul_cancel₀ _ (pow_ne_zero 2 hn)]
  have hu := norm_sub_sq_real (j - i) (k - i)
  rw [sub_sub_sub_cancel_right, hI] at hu
  have hp := norm_sub_sq_real (j - i) (foot i k j • (k - i))
  rw [inner_smul_right, hI, norm_smul, mul_pow, Real.norm_eq_abs, sq_abs] at hp
  -- Pythagoras for the component perpendicular to the bond
  have hr : radial i k j ^ 2 = ‖j - i‖ ^ 2 / ‖k - i‖ ^ 2 - foot i k j ^ 2 := by
    unfold radial
    rw [div_pow, hp]
    field_simp
    ring
  constructor
  · unfold leftSq axial
    rw [hr]
    ring
  · unfold rightSq axial
    rw [hr, hu]
    field_simp
    ring
```

The spatial theorem assumes 0 < ⟨j − i, k − i⟩ < ‖k − i‖², which says 0 < t < 1, or |x| < 1/2. These inequalities already force i ≠ k. The remaining hypothesis puts the screener off the bond line, which requires at least two dimensions. The proof rewrites both reduced distances in planar form and applies `screening_ellipse`.

```lean
/-- In any dimension, for a screener that projects strictly between two atoms and lies off
their line, the screening parameter is positive and is the only positive parameter whose
ellipse contains its axial and radial coordinates. -/
theorem screening_ellipse_space (i k j : E) (h0 : 0 < inner ℝ (j - i) (k - i))
    (h1 : inner ℝ (j - i) (k - i) < ‖k - i‖ ^ 2) (hr : radial i k j ≠ 0) :
    let C₀ := screeningC (‖j - i‖ ^ 2 / ‖k - i‖ ^ 2) (‖j - k‖ ^ 2 / ‖k - i‖ ^ 2)
    0 < C₀ ∧ OnScreeningEllipse C₀ (axial i k j) (radial i k j) ∧
    ∀ C : ℝ, 0 < C → OnScreeningEllipse C (axial i k j) (radial i k j) → C = C₀ := by
  have hik : i ≠ k := by
    rintro rfl
    simp at h0
  have hd : 0 < ‖k - i‖ ^ 2 := h0.trans h1
  have hf0 : 0 < foot i k j := div_pos h0 hd
  have hf1 : foot i k j < 1 := (div_lt_one hd).mpr h1
  have hx : |axial i k j| < 1 / 2 := by
    unfold axial
    rw [abs_lt]
    constructor <;> linarith
  obtain ⟨hX, hY⟩ := reduced_distances i k j hik
  rw [hX, hY]
  exact screening_ellipse _ _ hx hr

end

end BaskesScreening
```

```lean
#print axioms BaskesScreening.beyond_bond_ends
#print axioms BaskesScreening.threshold_iff_outside
#print axioms BaskesScreening.screeningC_eq_one_iff
#print axioms BaskesScreening.screening_ellipse_space
```

```
'BaskesScreening.beyond_bond_ends' depends on axioms: [propext, Classical.choice, Quot.sound]
'BaskesScreening.threshold_iff_outside' depends on axioms: [propext, Classical.choice, Quot.sound]
'BaskesScreening.screeningC_eq_one_iff' depends on axioms: [propext, Classical.choice, Quot.sound]
'BaskesScreening.screening_ellipse_space' depends on axioms: [propext, Classical.choice, Quot.sound]
```
